import Mathlib

/-!
# Hyperfine anomaly and differential anomaly of two isotopes

For isotopes 1 and 2, the anomaly Δ is defined by A₁/A₂ = (g₁/g₂)(1 + Δ), with hyperfine constants A₁, A₂ and nuclear g factors g₁, g₂. Finite nuclear size multiplies the s-electron (contact) part of A by (1 − δ)(1 − ε); the remainder is taken as unchanged. The contact fraction is that part's share of A for a point nucleus.

For a single level, d1, d2 are the isotopes' Breit–Rosenthal (charge) corrections δ; b1, b2 their Bohr–Weisskopf (magnetisation) corrections ε; and p1 the contact fraction. In differential_anomaly_exact, u, v are g₁, g₂, and d1, d2 the anomalies of levels a, b. In differential_anomaly_first_order, d1 is the s-electron anomaly and p1, p2 are the contact fractions of a, b. All these are assumed positive. The parameter t scales the small corrections, so the derivative in t at 0 gives the first-order term.
-/

open Real

namespace HyperfineAnomalyAndDifferentialAnomalyOf

/-- The first-order term of the s-electron ratio (1 − δ₁)(1 − ε₁)/[(1 − δ₂)(1 − ε₂)] is (ε₂ − ε₁) + (δ₂ − δ₁). -/
theorem s_electron_anomaly_first_order (d1 d2 b1 b2 : ℝ) (hd1 : 0 < d1) (hd2 : 0 < d2) (hb1 : 0 < b1) (hb2 : 0 < b2)
    (hne : (1 - 0 * d2) * (1 - 0 * b2) ≠ 0) :
    deriv (fun t ↦ (1 - t * d1) * (1 - t * b1) / ((1 - t * d2) * (1 - t * b2))) 0 = b2 - b1 + (d2 - d1) := by
  have hder : HasDerivAt (fun t ↦ (1 - t * d1) * (1 - t * b1) / ((1 - t * d2) * (1 - t * b2))) _ 0 :=
    ((((hasDerivAt_id' _).mul_const d1).const_sub 1).fun_mul (((hasDerivAt_id' _).mul_const b1).const_sub 1)).fun_div ((((hasDerivAt_id' _).mul_const d2).const_sub 1).fun_mul (((hasDerivAt_id' _).mul_const b2).const_sub 1)) (by positivity)
  rw [hder.deriv]
  ring

/-- When only the contact fraction p1 of each isotope's hyperfine constant carries the factor (1 − δ)(1 − ε), the first-order anomaly of the level is p1 times (ε₂ − ε₁) + (δ₂ − δ₁). -/
theorem level_anomaly_first_order_eq_contact_fraction_mul_s_anomaly (d1 d2 b1 b2 p1 : ℝ) (hd1 : 0 < d1) (hd2 : 0 < d2) (hb1 : 0 < b1) (hb2 : 0 < b2)
    (hp1 : 0 < p1) (hne : p1 * (1 - 0 * d2) * (1 - 0 * b2) + 1 - p1 ≠ 0) :
    deriv (fun t ↦ (p1 * (1 - t * d1) * (1 - t * b1) + 1 - p1) / (p1 * (1 - t * d2) * (1 - t * b2) + 1 - p1)) 0 = p1 * (b2 - b1 + (d2 - d1)) := by
  have hder : HasDerivAt (fun t ↦ (p1 * (1 - t * d1) * (1 - t * b1) + 1 - p1) / (p1 * (1 - t * d2) * (1 - t * b2) + 1 - p1)) _ 0 :=
    (((((((hasDerivAt_id' _).mul_const d1).const_sub 1).const_mul p1).fun_mul (((hasDerivAt_id' _).mul_const b1).const_sub 1)).add_const 1).sub_const p1).fun_div (((((((hasDerivAt_id' _).mul_const d2).const_sub 1).const_mul p1).fun_mul (((hasDerivAt_id' _).mul_const b2).const_sub 1)).add_const 1).sub_const p1) (by positivity)
  rw [hder.deriv]
  ring

/-- For levels a and b with anomalies d1 and d2, the quotient of their ratios A₁/A₂, minus 1, equals (d1 − d2)/(1 + d2). The nuclear g factors cancel. -/
theorem differential_anomaly_exact (u v d1 d2 : ℝ) (hu : 0 < u) (hv : 0 < v) (hd1 : 0 < d1) (hd2 : 0 < d2) :
    u * (1 + d1) / v / (u * (1 + d2) / v) - 1 = (d1 - d2) / (1 + d2) := by
  field_simp
  ring

/-- For levels a and b with anomalies p1·d1 and p2·d1, the first-order term of the quotient (1 + p1·d1)/(1 + p2·d1) is (p1 − p2)·d1, the difference of the contact fractions times the s-electron anomaly. -/
theorem differential_anomaly_first_order (d1 p1 p2 : ℝ) (hd1 : 0 < d1) (hp1 : 0 < p1) (hp2 : 0 < p2) (hne : 1 + 0 * p2 * d1 ≠ 0) :
    deriv (fun t ↦ (1 + t * p1 * d1) / (1 + t * p2 * d1)) 0 = (p1 - p2) * d1 := by
  have hder : HasDerivAt (fun t ↦ (1 + t * p1 * d1) / (1 + t * p2 * d1)) _ 0 :=
    ((((hasDerivAt_id' _).mul_const p1).mul_const d1).const_add 1).fun_div ((((hasDerivAt_id' _).mul_const p2).mul_const d1).const_add 1) (by positivity)
  rw [hder.deriv]
  ring

end HyperfineAnomalyAndDifferentialAnomalyOf
